import Mathlib

/-!
# Dopant diffusion in silicon during an inert anneal after oxidation

Oxidation has left a dip or a pile-up of dopant in uniformly doped silicon next to the oxide. The wafer is then annealed in an inert gas. The silicon is treated as infinitely deep, and the dopant follows Fick's laws without drift. The interface stays fixed and lets no dopant through.

x is the depth in the silicon, measured from the interface at x = 0, t is the time since the start of the anneal, and D is the constant diffusivity. gker is the value at x and t of the Gaussian diffusion kernel centred at x = 0, with unit area over the whole line. y is the depth of a source point in the initial profile. L is the decay length of a model pile-up whose initial excess concentration is proportional to exp(−x/L).
-/

open Real

namespace DopantDiffusionInSiliconDuringAn

/-- The derivative of the Gaussian diffusion kernel with respect to time, at fixed x, is the kernel times x²/(4Dt²) − 1/(2t). -/
theorem time_derivative_of_diffusion_kernel (x t D gker : ℝ) (hx : 0 < x) (ht : 0 < t) (hD : 0 < D)
    (egker : gker = exp ((-x ^ 2) / (4 * D * t)) / √(4 * π * D * t)) :
    deriv (fun t ↦ exp ((-x ^ 2) / (4 * D * t)) / √(4 * π * D * t)) t = (x ^ 2 / (4 * D * t ^ 2) - 1 / (2 * t)) * gker := by
  subst egker
  have hder : HasDerivAt (fun t ↦ exp ((-x ^ 2) / (4 * D * t)) / √(4 * π * D * t)) _ t :=
    ((hasDerivAt_const _ (-x ^ 2)).fun_div ((hasDerivAt_id' _).const_mul (4 * D)) (by positivity)).exp.fun_div (((hasDerivAt_id' _).const_mul (4 * π * D)).sqrt (by positivity)) (by positivity)
  rw [hder.deriv]
  field_simp
  rw [Real.sq_sqrt (by positivity)]
  ring

/-- The sum of a Gaussian kernel centred at depth y and its mirror image centred at −y has zero derivative with respect to x at the interface x = 0. -/
theorem source_and_mirror_image_have_zero_slope_at_interface (y t D : ℝ) (hy : 0 < y) (ht : 0 < t) (hD : 0 < D) :
    deriv (fun x ↦ (exp ((-(x - y) ^ 2) / (4 * D * t)) + exp ((-(x + y) ^ 2) / (4 * D * t))) / √(4 * π * D * t)) 0 = 0 := by
  have hder : HasDerivAt (fun x ↦ (exp ((-(x - y) ^ 2) / (4 * D * t)) + exp ((-(x + y) ^ 2) / (4 * D * t))) / √(4 * π * D * t)) _ 0 :=
    (((((hasDerivAt_id' _).sub_const y).fun_pow 2).fun_neg.div_const (4 * D * t)).exp.fun_add ((((hasDerivAt_id' _).add_const y).fun_pow 2).fun_neg.div_const (4 * D * t)).exp).div_const (√(4 * π * D * t))
  rw [hder.deriv]
  ring

/-- The sum of x²/(4Dt) from the Gaussian kernel and x/L from the exponential pile-up equals the square of x/(2√(Dt)) + √(Dt)/L, minus Dt/L². -/
theorem complete_square_for_exponential_pileup (x t D L : ℝ) (hx : 0 < x) (ht : 0 < t) (hD : 0 < D) (hL : 0 < L) :
    x ^ 2 / (4 * D * t) + x / L = (x / (2 * √(D * t)) + √(D * t) / L) ^ 2 - D * t / L ^ 2 := by
  field_simp
  rw [Real.sq_sqrt (by positivity)]
  ring

end DopantDiffusionInSiliconDuringAn
